import Mathlib

/-!
# Electronegativity of an NF₃/Ar plasma set by attachment and ion–ion recombination

A uniform, steady, quasineutral NF₃/Ar plasma holds electrons (density z), F⁻ and one singly charged positive ion species. F⁻ is made by attachment to NF₃ (density n_A, coefficient k_a) and lost only by ion–ion recombination (coefficient k_r). Both coefficients are independent of the densities. With zc = k_a·n_A/k_r and Q = zc/z, the electronegativity a, the ratio of F⁻ to electron density, obeys a(1 + a) = Q. It is written Aq as a function of Q, An as a function of z and zc, and w as a free positive number. The F⁻ density is z·An, the positive-ion density is z·(1 + An), and sn = (1 + An)/(1 + 2·An) is the response exponent. Each deriv is taken with respect to the variable following fun; x·f′(x)/f(x) is the logarithmic derivative d ln f/d ln x.
-/

open Real

namespace ElectronegativityOfAnNfArPlasma

/-- For Q > 0, the electronegativity Aq = (√(1 + 4Q) − 1)/2 satisfies the balance of attachment and recombination, Aq(1 + Aq) = Q. -/
theorem electronegativity_solves_steady_balance (Q Aq : ℝ) (hQ : 0 < Q) (eAq : Aq = (√(1 + 4 * Q) - 1) / 2) :
    Aq * (1 + Aq) = Q := by
  subst eAq
  grind

/-- The logarithmic derivative of the electronegativity Aq with respect to the density ratio Q is (1 + Aq)/(1 + 2Aq). -/
theorem log_deriv_electronegativity_wrt_density_ratio (Q Aq : ℝ) (hQ : 0 < Q) (hne : Aq ≠ 0) (hne1 : 1 + 2 * Aq ≠ 0)
    (eAq : Aq = (√(1 + 4 * Q) - 1) / 2) :
    Q * deriv (fun Q ↦ (√(1 + 4 * Q) - 1) / 2) Q / Aq = (1 + Aq) / (1 + 2 * Aq) := by
  subst eAq
  have hder : HasDerivAt (fun Q ↦ (√(1 + 4 * Q) - 1) / 2) _ Q :=
    (((((hasDerivAt_id' _).const_mul 4).const_add 1).sqrt (by positivity)).sub_const 1).div_const 2
  rw [hder.deriv]
  grind

/-- At fixed zc, the logarithmic derivative of the electronegativity with respect to the electron density is −sn. -/
theorem log_deriv_electronegativity_wrt_electron_density (z zc An sn : ℝ) (hz : 0 < z) (hzc : 0 < zc) (hne : 1 + 2 * An ≠ 0) (hne1 : An ≠ 0)
    (eAn : An = (√(1 + 4 * zc / z) - 1) / 2) (esn : sn = (1 + An) / (1 + 2 * An)) :
    z * deriv (fun z ↦ (√(1 + 4 * zc / z) - 1) / 2) z / An = -sn := by
  subst esn eAn
  have hder : HasDerivAt (fun z ↦ (√(1 + 4 * zc / z) - 1) / 2) _ z :=
    (((((hasDerivAt_const _ (4 * zc)).fun_div (hasDerivAt_id' _) (by positivity)).const_add 1).sqrt (by positivity)).sub_const 1).div_const 2
  rw [hder.deriv]
  grind

/-- At fixed zc, the logarithmic derivative of the F⁻ density with respect to the electron density is 1 − sn. -/
theorem log_deriv_negative_ion_density_wrt_electron_density (z zc An sn : ℝ) (hz : 0 < z) (hzc : 0 < zc) (hne : 1 + 2 * An ≠ 0) (hne1 : z * An ≠ 0)
    (eAn : An = (√(1 + 4 * zc / z) - 1) / 2) (esn : sn = (1 + An) / (1 + 2 * An)) :
    z * deriv (fun z ↦ z * ((√(1 + 4 * zc / z) - 1) / 2)) z / (z * An) = 1 - sn := by
  subst esn eAn
  have hder : HasDerivAt (fun z ↦ z * ((√(1 + 4 * zc / z) - 1) / 2)) _ z :=
    (hasDerivAt_id' _).fun_mul ((((((hasDerivAt_const _ (4 * zc)).fun_div (hasDerivAt_id' _) (by positivity)).const_add 1).sqrt (by positivity)).sub_const 1).div_const 2)
  rw [hder.deriv]
  grind

/-- At fixed electron density, the logarithmic derivative of the F⁻ density with respect to the scaled NF₃ density zc is sn. -/
theorem log_deriv_negative_ion_density_wrt_scaled_feed_density (z zc An sn : ℝ) (hz : 0 < z) (hzc : 0 < zc) (hne : 1 + 2 * An ≠ 0) (hne1 : z * An ≠ 0)
    (eAn : An = (√(1 + 4 * zc / z) - 1) / 2) (esn : sn = (1 + An) / (1 + 2 * An)) :
    zc * deriv (fun zc ↦ z * ((√(1 + 4 * zc / z) - 1) / 2)) zc / (z * An) = sn := by
  subst esn eAn
  have hder : HasDerivAt (fun zc ↦ z * ((√(1 + 4 * zc / z) - 1) / 2)) _ zc :=
    (((((((hasDerivAt_id' _).const_mul 4).div_const z).const_add 1).sqrt (by positivity)).sub_const 1).div_const 2).const_mul z
  rw [hder.deriv]
  grind

/-- At fixed zc, the logarithmic derivative of the positive-ion density with respect to the electron density is sn. -/
theorem log_deriv_positive_ion_density_wrt_electron_density (z zc An sn : ℝ) (hz : 0 < z) (hzc : 0 < zc) (hne : 1 + 2 * An ≠ 0)
    (hne1 : z * (1 + An) ≠ 0) (eAn : An = (√(1 + 4 * zc / z) - 1) / 2)
    (esn : sn = (1 + An) / (1 + 2 * An)) :
    z * deriv (fun z ↦ z * (1 + (√(1 + 4 * zc / z) - 1) / 2)) z / (z * (1 + An)) = sn := by
  subst esn eAn
  have hder : HasDerivAt (fun z ↦ z * (1 + (√(1 + 4 * zc / z) - 1) / 2)) _ z :=
    (hasDerivAt_id' _).fun_mul (((((((hasDerivAt_const _ (4 * zc)).fun_div (hasDerivAt_id' _) (by positivity)).const_add 1).sqrt (by positivity)).sub_const 1).div_const 2).const_add 1)
  rw [hder.deriv]
  grind

/-- At fixed electron density, the logarithmic derivative of the positive-ion density with respect to the scaled NF₃ density zc is 1 − sn. -/
theorem log_deriv_positive_ion_density_wrt_scaled_feed_density (z zc An sn : ℝ) (hz : 0 < z) (hzc : 0 < zc) (hne : 1 + 2 * An ≠ 0)
    (hne1 : z * (1 + An) ≠ 0) (eAn : An = (√(1 + 4 * zc / z) - 1) / 2)
    (esn : sn = (1 + An) / (1 + 2 * An)) :
    zc * deriv (fun zc ↦ z * (1 + (√(1 + 4 * zc / z) - 1) / 2)) zc / (z * (1 + An)) = 1 - sn := by
  subst esn eAn
  have hder : HasDerivAt (fun zc ↦ z * (1 + (√(1 + 4 * zc / z) - 1) / 2)) _ zc :=
    ((((((((hasDerivAt_id' _).const_mul 4).div_const z).const_add 1).sqrt (by positivity)).sub_const 1).div_const 2).const_add 1).const_mul z
  rw [hder.deriv]
  grind

/-- For a positive electronegativity w, the response exponent (1 + w)/(1 + 2w) equals 1/2 + 1/(2(1 + 2w)). -/
theorem response_exponent_eq_half_plus_remainder (w : ℝ) (hw : 0 < w) :
    (1 + w) / (1 + 2 * w) = 1 / 2 + 1 / (2 * (1 + 2 * w)) := by
  field_simp
  ring

end ElectronegativityOfAnNfArPlasma
